import Mathlib

/-!
# Radial gas velocities and skirt speed of a finger flame

A premixed flame spreads from the centre of the closed end of a round tube with impermeable, frictionless walls. The front is thin and axisymmetric, with constant burning speed S_L relative to the unburnt gas and constant gas densities. Near the closed end the flame skirt is parallel to the axis, with burnt gas inside and unburnt gas outside. The axial gas velocity there is A·z at every radius, where z is the distance from the closed end.

Lengths are in units of the tube radius R, velocities in units of S_L. r is the skirt radius divided by R, sg the ratio of unburnt to burnt density, and q = sg − 1 its excess over one. strain is A·R/S_L, taken as 2(sg − 1)r. By continuity, the outward radial gas velocity at the skirt is strain·(1 − r²)/(2r) on the unburnt side and −strain·r/2 on the burnt side.
-/

open Real

namespace RadialGasVelocitiesAndSkirtSpeed

/-- At the skirt, the outward radial velocity of the unburnt gas minus that of the burnt gas equals sg − 1, in units of the burning speed. -/
theorem radial_velocity_jump_across_skirt (q r sg strain : ℝ) (hq : 0 < q) (hr : 0 < r) (esg : sg = 1 + q)
    (estrain : strain = 2 * (sg - 1) * r) :
    strain * (1 - r ^ 2) / (2 * r) + strain * r / 2 = sg - 1 := by
  subst estrain esg
  field_simp
  ring

/-- The burning speed plus the outward radial velocity of the unburnt gas at the skirt, which is the speed of the skirt in the tube frame, equals sg − (sg − 1)r² in units of the burning speed. -/
theorem skirt_speed_from_radius (q r sg strain : ℝ) (hq : 0 < q) (hr : 0 < r) (esg : sg = 1 + q)
    (estrain : strain = 2 * (sg - 1) * r) :
    1 + strain * (1 - r ^ 2) / (2 * r) = sg - (sg - 1) * r ^ 2 := by
  subst estrain esg
  field_simp
  ring

end RadialGasVelocitiesAndSkirtSpeed
